import Mathlib

/-!
# Ion Mixing and Uneven Erosion in Sputter Depth Profiling

An ion beam erodes an oxide layer with a sharp interface to the metal below. The ions keep a surface zone of constant thickness L fully mixed. Material leaves this zone in proportion to its volume fraction, and volumes add. In the first theorem, z is the mean eroded depth, measured from the interface and positive into the metal, and exp(−(z + L)/L) is the oxide volume fraction in the zone.

In the second theorem, the local eroded depth also varies over the analysed area, normally distributed with standard deviation s. Here z is measured from the depth at which the lower edge of the zone reaches the interface, so it is the mean eroded depth plus L. The variable u is the depth argument of the mixing response exp(−u/L)/L, over which the average is taken.
-/

open Real

namespace IonMixingAndUnevenErosionIn

/-- At mean eroded depths z > 0, the oxide fraction x(z) = exp(−(z + L)/L) satisfies the balance equation L dx/dz = −x of a mixed zone that receives no more oxide. -/
theorem mixed_zone_oxide_fraction_satisfies_balance (z L : ℝ) (hz : 0 < z) (hL : 0 < L) :
    L * deriv (fun z ↦ exp ((-(z + L)) / L)) z = -exp ((-(z + L)) / L) := by
  have hder : HasDerivAt (fun z ↦ exp ((-(z + L)) / L)) _ z :=
    (((hasDerivAt_id' _).add_const L).fun_neg.div_const L).exp
  rw [hder.deriv]
  field_simp

/-- The sum of the exponents of the mixing response and of the Gaussian in u centred at z equals the exponent of a Gaussian in u centred at z − s²/L, with the same standard deviation s, plus the terms −z/L + s²/(2L²), which do not contain u. -/
theorem exponential_gaussian_exponent_complete_square (u z L s : ℝ) (hu : 0 < u) (hz : 0 < z) (hL : 0 < L) (hs : 0 < s) :
    (-u) / L - (u - z) ^ 2 / (2 * s ^ 2) = (-(u - z + s ^ 2 / L) ^ 2) / (2 * s ^ 2) - z / L + s ^ 2 / (2 * L ^ 2) := by
  field_simp
  ring

end IonMixingAndUnevenErosionIn
